import Mathlib

/-!
# Configuration-average energies and core integrals of s, p and d shells

An atom has valence electrons outside a fixed core, with frozen radial functions. A configuration's energy is the mean over its determinants, or equivalently the degeneracy-weighted mean of its term energies.

For the d shell, fdd, d2, d4 are the Slater integrals F⁰(dd), F²(dd), F⁴(dd), with no denominators absorbed. RacA, RacB, RacC are the Racah parameters A, B, C; the d² term energies are taken as given.

For sᵐpⁿ, with m s electrons and n p electrons sharing one radial function, us and up are the one-electron core integrals, f0 is the common F⁰, f2 = F²(pp) and g1 = G¹(sp). The average energy Esp is taken as m·us + n·up plus, per electron pair, f0 (ss), f0 − g1/6 (sp) or f0 − 2·f2/25 (pp). The theorems assume m, n, us, up and the Slater integrals to be positive reals.
-/

open Real

namespace ConfigurationAverageEnergiesAndCoreIntegrals

/-- The mean of the d² term energies A − 8B, A + 7B, A + 4B + 2C, A − 3B + 2C and A + 14B + 7C, weighted by their degeneracies 21, 9, 9, 5 and 1, equals the average dd pair energy F⁰(dd) − (2/63)[F²(dd) + F⁴(dd)]. -/
theorem d2_weighted_term_mean_eq_dd_pair_energy (d2 d4 fdd RacA RacB RacC : ℝ) (hd2 : 0 < d2) (hd4 : 0 < d4) (hfdd : 0 < fdd)
    (eRacA : RacA = fdd - 49 * d4 / 441) (eRacB : RacB = d2 / 49 - 5 * d4 / 441)
    (eRacC : RacC = 35 * d4 / 441) :
    (21 * (RacA - 8 * RacB) + 9 * (RacA + 7 * RacB) + 9 * (RacA + 4 * RacB + 2 * RacC) + 5 * (RacA - 3 * RacB + 2 * RacC) + (RacA + 14 * RacB + 7 * RacC)) / 45 = fdd - 2 * (d2 + d4) / 63 := by
  subst eRacC eRacB eRacA
  ring

/-- With the s ionization energy I_s defined as the average energy of sᵐ⁻¹pⁿ minus that of sᵐpⁿ, the s core integral us equals −I_s − (m + n − 1)F⁰ + (n/6)G¹(sp). -/
theorem s_core_integral_from_ionization_energy (m n us up f0 f2 g1 Esp : ℝ) (hm : 0 < m) (hn : 0 < n) (hus : 0 < us) (hup : 0 < up)
    (hf0 : 0 < f0) (hf2 : 0 < f2) (hg1 : 0 < g1)
    (eEsp : Esp = m * us + n * up + m * (m - 1) * f0 / 2 + m * n * (f0 - g1 / 6) + n * (n - 1) * (f0 - 2 * f2 / 25) / 2) :
    (-((m - 1) * us + n * up + (m - 1) * (m - 1 - 1) * f0 / 2 + (m - 1) * n * (f0 - g1 / 6) + n * (n - 1) * (f0 - 2 * f2 / 25) / 2 - Esp)) - (m + n - 1) * f0 + n * g1 / 6 = us := by
  subst eEsp
  ring

/-- With the p ionization energy I_p defined as the average energy of sᵐpⁿ⁻¹ minus that of sᵐpⁿ, the p core integral up equals −I_p − (m + n − 1)F⁰ + (m/6)G¹(sp) + (2/25)(n − 1)F²(pp). -/
theorem p_core_integral_from_ionization_energy (m n us up f0 f2 g1 Esp : ℝ) (hm : 0 < m) (hn : 0 < n) (hus : 0 < us) (hup : 0 < up)
    (hf0 : 0 < f0) (hf2 : 0 < f2) (hg1 : 0 < g1)
    (eEsp : Esp = m * us + n * up + m * (m - 1) * f0 / 2 + m * n * (f0 - g1 / 6) + n * (n - 1) * (f0 - 2 * f2 / 25) / 2) :
    (-(m * us + (n - 1) * up + m * (m - 1) * f0 / 2 + m * (n - 1) * (f0 - g1 / 6) + (n - 1) * (n - 1 - 1) * (f0 - 2 * f2 / 25) / 2 - Esp)) - (m + n - 1) * f0 + m * g1 / 6 + 2 * (n - 1) * f2 / 25 = up := by
  subst eEsp
  ring

end ConfigurationAverageEnergiesAndCoreIntegrals
